import Mathlib

/-!
# Magnetoresistance of a hexagonal Fermi surface: orbit geometry and a partial fraction step

A layered metal has one band with a cylindrical Fermi surface, constant Fermi speed and one relaxation time τ. In a magnetic field along the cylinder axis, electrons circle the cross-section semiclassically at the cyclotron frequency ω_c. The cross-section is a rounded hexagon in k-space: six straight sides of length aa joined by six circular arcs of radius rr. Its area is 3√3·aa²/2 + 6·aa·rr + π·rr² and its perimeter is 6·aa + 2π·rr. The mean radius is the perimeter divided by 2π, which is 3·aa/π for sharp corners (rr = 0).

The symbol g is ω_c·τ, and q is the magnitude |p| of the index p of a velocity harmonic along the orbit, treated as a positive real number. For sharp corners, each harmonic p = 1, −5, 7, … contributes (9/π²)/(q²(1 + q²g²)) to σ_xx divided by the zero-field conductivity.
-/

open Real

namespace MagnetoresistanceOfAHexagonalFermiSurface

/-- At fixed side length aa, the derivative of the rounded hexagon's area with respect to the corner radius rr equals its perimeter, 6·aa + 2π·rr. -/
theorem area_derivative_wrt_corner_radius_eq_perimeter (aa rr : ℝ) (haa : 0 < aa) (hrr : 0 < rr) :
    deriv (fun rr ↦ 3 * √3 * aa ^ 2 / 2 + 6 * aa * rr + π * rr ^ 2) rr = 6 * aa + 2 * π * rr := by
  have hder : HasDerivAt (fun rr ↦ 3 * √3 * aa ^ 2 / 2 + 6 * aa * rr + π * rr ^ 2) _ rr :=
    (((hasDerivAt_id' _).const_mul (6 * aa)).const_add (3 * √3 * aa ^ 2 / 2)).fun_add (((hasDerivAt_id' _).fun_pow 2).const_mul π)
  rw [hder.deriv]
  ring

/-- For positive g and q, the factor 1/(q²(1 + q²g²)) in a harmonic's contribution to σ_xx of the sharp hexagon equals its zero-field value 1/q² minus g²/(1 + q²g²). -/
theorem sharp_hexagon_harmonic_term_partial_fractions (g q : ℝ) (hg : 0 < g) (hq : 0 < q) :
    1 / (q ^ 2 * (1 + q ^ 2 * g ^ 2)) = 1 / q ^ 2 - g ^ 2 / (1 + q ^ 2 * g ^ 2) := by
  field_simp
  ring

/-- The area 3√3·aa²/2 of the sharp hexagon, divided by the area of the circle with the mean radius 3·aa/π, equals π√3/6 for every positive side length. -/
theorem sharp_hexagon_area_ratio_to_equal_perimeter_circle (aa : ℝ) (haa : 0 < aa) :
    3 * √3 * aa ^ 2 / 2 / (π * (3 * aa / π) ^ 2) = π * √3 / 6 := by
  field_simp
  ring

end MagnetoresistanceOfAHexagonalFermiSurface
